import Mathlib

/-!
# Boundary conditions for a potential mode in a depleted Schottky channel

A fully depleted n-type channel of width s lies between two p+ walls, with metal across its top. Walls and metal are at zero potential, and the potential has a uniform slope E_m along the depth direction at the channel mouth. The potential is expanded in sine modes sin(nπx/s) across the channel, with n odd. The amplitude of one mode is a function of y, the distance from the metal. Here kap = nπ/s, d0 is the channel depth from metal to mouth, r0 = 4qN_D/(nπε) is the mode coefficient of the donor charge density divided by the permittivity ε, and g0 = 4E_m/(nπ) is the mode coefficient of the slope at the mouth. The elementary charge is q and the donor density is N_D.
-/

open Real

namespace BoundaryConditionsForAPotentialMode

/-- The given expression for the mode amplitude is zero at the metal contact, y = 0. -/
theorem mode_amplitude_zero_at_metal (kap r0 g0 d0 : ℝ) (hkap : 0 < kap) (hr0 : 0 < r0) (hg0 : 0 < g0) (hd0 : 0 < d0) :
    r0 / kap ^ 2 * (1 - cosh (kap * (d0 - 0)) / cosh (kap * d0)) + g0 / kap * sinh (kap * 0) / cosh (kap * d0) = 0 := by
  simp only [Real.sinh_eq, Real.cosh_eq, Real.tanh_eq_sinh_div_cosh]
  field_simp
  ring

/-- The derivative of the mode amplitude with respect to y, taken at the channel mouth y = d0, equals the prescribed coefficient g0. -/
theorem mode_amplitude_slope_at_mouth (kap r0 g0 d0 : ℝ) (hkap : 0 < kap) (hr0 : 0 < r0) (hg0 : 0 < g0) (hd0 : 0 < d0) :
    deriv (fun y ↦ r0 / kap ^ 2 * (1 - cosh (kap * (d0 - y)) / cosh (kap * d0)) + g0 / kap * sinh (kap * y) / cosh (kap * d0)) d0 = g0 := by
  have hder : HasDerivAt (fun y ↦ r0 / kap ^ 2 * (1 - cosh (kap * (d0 - y)) / cosh (kap * d0)) + g0 / kap * sinh (kap * y) / cosh (kap * d0)) _ d0 :=
    ((((((hasDerivAt_id' _).const_sub d0).const_mul kap).cosh.div_const (cosh (kap * d0))).const_sub 1).const_mul (r0 / kap ^ 2)).fun_add ((((hasDerivAt_id' _).const_mul kap).sinh.const_mul (g0 / kap)).div_const (cosh (kap * d0)))
  rw [hder.deriv]
  simp only [Real.sinh_eq, Real.cosh_eq, Real.tanh_eq_sinh_div_cosh]
  field_simp
  ring

end BoundaryConditionsForAPotentialMode
